import Mathlib

/-!
# Bifluoride and etch selectivity in HF–methanol baths

An HF bath containing methanol etches Al₂O₃ and silicon oxide. The solutes are ideal, and 2HF = H⁺ + HF₂⁻ is at equilibrium with constant K. Concentrations are divided by 1 mol/L: hf is that of free, undissociated HF and xf that of bifluoride, HF₂⁻. kap is √K, and rho is the ratio [F⁻]/[HF₂⁻]. Charge neutrality reads [H⁺] = [F⁻] + [HF₂⁻].

The relative permittivity of the solvent is taken as linear in the methanol volume fraction ph: ew − ph(ew − em), with ew for the water-based reference bath and em for the methanol component.

Each film is etched in parallel by HF and HF₂⁻, with first-order rates. The rate coefficients for HF and HF₂⁻ are aa and ba on Al₂O₃, ao and bo on the oxide. y is the ratio [HF₂⁻]/[HF], and the selectivity is the Al₂O₃ rate divided by the oxide rate.
-/

open Real

namespace BifluorideAndEtchSelectivityInHf

/-- The bifluoride concentration kap·hf/√(1 + rho) satisfies the mass-action law [H⁺][HF₂⁻] = K[HF]², with [H⁺] given by charge neutrality including free fluoride. -/
theorem bifluoride_with_free_fluoride_satisfies_mass_action (kap hf rho xf : ℝ) (hkap : 0 < kap) (hhf : 0 < hf) (hrho : 0 < rho)
    (exf : xf = kap * hf / √(1 + rho)) :
    xf * (xf + rho * xf) = kap ^ 2 * hf ^ 2 := by
  subst exf
  grind

/-- The derivative of the difference between the reciprocal permittivities of the mixed solvent and the reference bath with respect to the methanol volume fraction is ew − em divided by the square of the mixed solvent's permittivity. -/
theorem deriv_reciprocal_permittivity_difference_wrt_methanol_fraction (ew em ph : ℝ) (hew : 0 < ew) (hem : 0 < em) (hph : 0 < ph)
    (hne : ew - ph * (ew - em) ≠ 0) (hne1 : (ew - ph * (ew - em)) ^ 2 ≠ 0) :
    deriv (fun ph ↦ 1 / (ew - ph * (ew - em)) - 1 / ew) ph = (ew - em) / (ew - ph * (ew - em)) ^ 2 := by
  have hder : HasDerivAt (fun ph ↦ 1 / (ew - ph * (ew - em)) - 1 / ew) _ ph :=
    ((hasDerivAt_const _ 1).fun_div (((hasDerivAt_id' _).mul_const (ew - em)).const_sub ew) hne).sub_const (1 / ew)
  rw [hder.deriv]
  ring

/-- The derivative of the Al₂O₃-to-oxide selectivity with respect to the ratio [HF₂⁻]/[HF] is (ao·ba − aa·bo)/(ao + bo·y)². -/
theorem deriv_selectivity_wrt_bifluoride_ratio (y aa ba ao bo : ℝ) (hy : 0 < y) (haa : 0 < aa) (hba : 0 < ba) (hao : 0 < ao)
    (hbo : 0 < bo) :
    deriv (fun y ↦ (aa + ba * y) / (ao + bo * y)) y = (ao * ba - aa * bo) / (ao + bo * y) ^ 2 := by
  have hder : HasDerivAt (fun y ↦ (aa + ba * y) / (ao + bo * y)) _ y :=
    (((hasDerivAt_id' _).const_mul ba).const_add aa).fun_div (((hasDerivAt_id' _).const_mul bo).const_add ao) (by positivity)
  rw [hder.deriv]
  ring

end BifluorideAndEtchSelectivityInHf
